import Mathlib

/-!
# Polishing sloped humps with a yielding pad: pad descent, floor loss and delay

Periodic trapezoidal glass humps are polished by a pad of independent linear springs at constant mean pressure, with removal rate proportional to local pressure (Preston's law). Ks is the blanket removal rate and D the mean pad compression. pt and pb are the hump's top and base widths divided by the pitch, and ss = (pb − pt)/(hump height). The area fraction initially above level w is pb − ss·w, with w measured upward from the initial floor between humps. The pad starts clear of the floor. t is the polishing time; T is the time since the pad first touched the floor, after which contact is complete. A rigid pad would finish planarising at T = D/Ks. The dimensionless sidewall parameter is ee = ss·D/pb², and y = pb·h_f/D, where h_f is the tolerated step height.
-/

open Real

namespace PolishingSlopedHumpsWithAYielding

/-- The level of the undeformed pad face before floor contact, w(t) = (pb − √(pt² + 2·ss·(D + Ks·t)))/ss, has time derivative −Ks divided by the contact fraction √(pt² + 2·ss·(D + Ks·t)). -/
theorem pad_level_falls_at_blanket_rate_over_contact_fraction (t pt pb ss Ks D : ℝ) (ht : 0 < t) (hpt : 0 < pt) (hpb : 0 < pb) (hss : 0 < ss)
    (hKs : 0 < Ks) (hD : 0 < D) :
    deriv (fun t ↦ (pb - √(pt ^ 2 + 2 * ss * (D + Ks * t))) / ss) t = (-Ks) / √(pt ^ 2 + 2 * ss * (D + Ks * t)) := by
  have hder : HasDerivAt (fun t ↦ (pb - √(pt ^ 2 + 2 * ss * (D + Ks * t))) / ss) _ t :=
    (((((((hasDerivAt_id' _).const_mul Ks).const_add D).const_mul (2 * ss)).const_add (pt ^ 2)).sqrt (by positivity)).const_sub pb).div_const ss
  rw [hder.deriv]
  field_simp

/-- The depth lost from the floor during full contact, L(T) = Ks·T − D·(1 − exp(−Ks·T/D)), satisfies dL/dT = (Ks·T − L)·Ks/D. -/
theorem floor_loss_satisfies_removal_law (Ks D T : ℝ) (hKs : 0 < Ks) (hD : 0 < D) (hT : 0 < T) :
    deriv (fun T ↦ Ks * T - D * (1 - exp ((-Ks) * T / D))) T = (Ks * T - (Ks * T - D * (1 - exp ((-Ks) * T / D)))) * Ks / D := by
  have hder : HasDerivAt (fun T ↦ Ks * T - D * (1 - exp ((-Ks) * T / D))) _ T :=
    ((hasDerivAt_id' _).const_mul Ks).fun_sub (((((hasDerivAt_id' _).const_mul (-Ks)).div_const D).exp.const_sub 1).const_mul D)
  rw [hder.deriv]
  field_simp
  ring

/-- At T = D/Ks, when a rigid pad would finish planarising, the floor loss L(T) equals D/e. -/
theorem floor_loss_at_nominal_planarisation_time (Ks D : ℝ) (hKs : 0 < Ks) (hD : 0 < D) :
    Ks * (D / Ks) - D * (1 - exp ((-Ks) * (D / Ks) / D)) = D * exp (-1) := by
  field_simp
  ring

/-- The expression differentiated is Ks times the yielding pad's delay relative to a rigid pad in reaching the step y·D/pb, with the step at first floor contact approximated by D·(1 + ee)/pb. At fixed pb, D and y, its derivative with respect to ee at ee = 0 is D·(1 − y²/2). -/
theorem first_order_sidewall_coefficient_of_delay (pb D y : ℝ) (hpb : 0 < pb) (hD : 0 < D) (hy : 0 < y) :
    deriv (fun ee ↦ D * (log ((1 + ee) / y) - 1) + pb * (y * D / pb) - ee * pb ^ 2 / D * (y * D / pb) ^ 2 / 2) 0 = D * (1 - y ^ 2 / 2) := by
  have hder : HasDerivAt (fun ee ↦ D * (log ((1 + ee) / y) - 1) + pb * (y * D / pb) - ee * pb ^ 2 / D * (y * D / pb) ^ 2 / 2) _ 0 :=
    (((((((hasDerivAt_id' _).const_add 1).div_const y).log (by positivity)).sub_const 1).const_mul D).add_const (pb * (y * D / pb))).fun_sub (((((hasDerivAt_id' _).mul_const (pb ^ 2)).div_const D).mul_const ((y * D / pb) ^ 2)).div_const 2)
  rw [hder.deriv]
  field_simp
  ring

end PolishingSlopedHumpsWithAYielding
